import Mathlib

/-!
# Level crossings of a quadrupolar spin under magic-angle spinning and rf: algebraic steps

A half-integer quadrupolar spin undergoes magic-angle spinning and rf irradiation. With first-order, axially symmetric coupling, its rotating-frame diabatic energies are Eₘ = δm + qm²/2, with resonance offset δ, splitting q = ωQ(u²−1)/2 and quadrupole frequency ωQ.

Here u = √3·cosθ and z = cosβ, where θ and β are the field-gradient axis's angles to the static field and rotor axis. At rotor frequency ωR, |dq/dt| = g·ωQ·ωR, where g² = u²[2(1−z²)−(u−z)²].

The symbols m1 and n1 are magnetic quantum numbers. The variable q below is the splitting's value where levels m1 and m1−1 cross, so δ = −q(m1−1/2).

For an isolated crossing with level separation kt at time t, consider the rf perturbation term where the spin leaves m1 at times t1, t3, t5 and returns at t2, t4, t6. Its phase is (k/2)(t2²−t1²+t4²−t3²+t6²−t5²).
-/

open Real

namespace LevelCrossingsOfAQuadrupolarSpin

/-- Completing the square in z = cos β rewrites the squared geometric factor g² of the sweep speed as u²[2 − 2u²/3 − 3(z − u/3)²]. -/
theorem speed_factor_sq_complete_square (u z : ℝ) :
    u ^ 2 * (2 * (1 - z ^ 2) - (u - z) ^ 2) = u ^ 2 * (2 - 2 * u ^ 2 / 3 - 3 * (z - u / 3) ^ 2) := by
  ring

/-- The part 2u² − 2u⁴/3 of g² that lies outside the completed square in z equals 3/2 − (2/3)(u² − 3/2)². -/
theorem speed_factor_quartic_eq_three_halves_sub_square (u : ℝ) :
    2 * u ^ 2 - 2 * u ^ 4 / 3 = 3 / 2 - 2 / 3 * (u ^ 2 - 3 / 2) ^ 2 := by
  ring

/-- At the crossing of levels m1 and m1 − 1, where the offset is −q(m1 − 1/2), the diabatic energy of level n1 minus that of level m1 is q(n1 − m1)(n1 − m1 + 1)/2. -/
theorem diabatic_energy_difference_at_crossing (q m1 n1 : ℝ) :
    (-q) * (m1 - 1 / 2) * (n1 - m1) + q * (n1 ^ 2 - m1 ^ 2) / 2 = q * (n1 - m1) * (n1 - m1 + 1) / 2 := by
  ring

/-- For three excursions out of the initial level, the sum of squared return times minus squared departure times equals 2Σxⱼyⱼ + (Σyⱼ)². The yⱼ are the excursion lengths t2 − t1, t4 − t3, t6 − t5, and the xⱼ are the starting times t1, t3 − t2 + t1, t5 − t4 + t3 − t2 + t1 on a clock that stops during excursions. -/
theorem three_excursion_phase_in_start_times_and_lengths (t1 t2 t3 t4 t5 t6 : ℝ) :
    t2 ^ 2 - t1 ^ 2 + t4 ^ 2 - t3 ^ 2 + t6 ^ 2 - t5 ^ 2 = 2 * (t1 * (t2 - t1) + (t3 - t2 + t1) * (t4 - t3) + (t5 - t4 + t3 - t2 + t1) * (t6 - t5)) + (t2 - t1 + t4 - t3 + t6 - t5) ^ 2 := by
  ring

end LevelCrossingsOfAQuadrupolarSpin
